import Mathlib

/-!
# Wafer temperature above a chuck with a lateral temperature pattern

A wafer 0 ≤ z ≤ t of constant conductivity kap conducts heat steadily. Its top face z = t receives a uniform plasma heat flux Q0. Its back face passes heat, with transfer coefficient hh, to a chuck at temperature Tc0 + A·cos(q·x), where x is the lateral coordinate and q the wavenumber. The wafer temperature considered is

T(x,z) = Tc0 + Q0/hh + Q0·z/kap + A·cos(q·x)·cosh(q·(t−z))/Dtop,

where Dtop = cosh(q·t) + (kap·q/hh)·sinh(q·t) is the ratio of chuck ripple to top-face ripple.

Alternatively, chuck zones of width w alternate between Tc0+A and Tc0−A; these are treated in the thin-wafer model, with blurring length l = √(kap·t/hh). The etch rate is proportional to exp(−en/Tv), where Tv is the absolute temperature and en the activation energy divided by Boltzmann's constant. The theorems take all parameters, and x, positive.
-/

open Real

namespace WaferTemperatureAboveAChuckWith

/-- For the profile T(x,z), the downward heat flux kap·∂T/∂z at the top face z = t equals the plasma heat flux Q0. -/
theorem top_face_flux_equals_plasma_load (x q t kap hh A Q0 Tc0 : ℝ) (hx : 0 < x) (hq : 0 < q) (ht : 0 < t) (hkap : 0 < kap)
    (hhh : 0 < hh) (hA : 0 < A) (hQ0 : 0 < Q0) (hTc0 : 0 < Tc0) :
    kap * deriv (fun z ↦ Tc0 + Q0 / hh + Q0 * z / kap + A * cos (q * x) * cosh (q * (t - z)) / (cosh (q * t) + kap * q / hh * sinh (q * t))) t = Q0 := by
  have hder : HasDerivAt (fun z ↦ Tc0 + Q0 / hh + Q0 * z / kap + A * cos (q * x) * cosh (q * (t - z)) / (cosh (q * t) + kap * q / hh * sinh (q * t))) _ t :=
    ((((hasDerivAt_id' _).const_mul Q0).div_const kap).const_add (Tc0 + Q0 / hh)).fun_add (((((hasDerivAt_id' _).const_sub t).const_mul q).cosh.const_mul (A * cos (q * x))).div_const (cosh (q * t) + kap * q / hh * sinh (q * t)))
  rw [hder.deriv]
  simp only [Real.sinh_eq, Real.cosh_eq, Real.tanh_eq_sinh_div_cosh]
  field_simp
  ring

/-- For the profile T(x,z), the downward heat flux kap·∂T/∂z at the back face z = 0 equals hh times the difference between T(x,0) and the chuck temperature Tc0 + A·cos(q·x). -/
theorem back_face_flux_equals_transfer_to_chuck (x q t kap hh A Q0 Tc0 : ℝ) (hx : 0 < x) (hq : 0 < q) (ht : 0 < t) (hkap : 0 < kap)
    (hhh : 0 < hh) (hA : 0 < A) (hQ0 : 0 < Q0) (hTc0 : 0 < Tc0) :
    kap * deriv (fun z ↦ Tc0 + Q0 / hh + Q0 * z / kap + A * cos (q * x) * cosh (q * (t - z)) / (cosh (q * t) + kap * q / hh * sinh (q * t))) 0 = hh * (Tc0 + Q0 / hh + Q0 * 0 / kap + A * cos (q * x) * cosh (q * (t - 0)) / (cosh (q * t) + kap * q / hh * sinh (q * t)) - Tc0 - A * cos (q * x)) := by
  have hder : HasDerivAt (fun z ↦ Tc0 + Q0 / hh + Q0 * z / kap + A * cos (q * x) * cosh (q * (t - z)) / (cosh (q * t) + kap * q / hh * sinh (q * t))) _ 0 :=
    ((((hasDerivAt_id' _).const_mul Q0).div_const kap).const_add (Tc0 + Q0 / hh)).fun_add (((((hasDerivAt_id' _).const_sub t).const_mul q).cosh.const_mul (A * cos (q * x))).div_const (cosh (q * t) + kap * q / hh * sinh (q * t)))
  rw [hder.deriv]
  field_simp
  ring

/-- The ratio Dtop of chuck ripple to top-face ripple can be written as cosh(u) + q²·(kap·t/hh)·sinh(u)/u with u = q·t. Here kap·t/hh is the square of the blurring length. -/
theorem top_face_attenuation_in_terms_of_blurring_length (q t kap hh Dtop : ℝ) (hq : 0 < q) (ht : 0 < t) (hkap : 0 < kap) (hhh : 0 < hh)
    (eDtop : Dtop = cosh (q * t) + kap * q / hh * sinh (q * t)) :
    Dtop = cosh (q * t) + q ^ 2 * kap * t / hh * sinh (q * t) / (q * t) := by
  subst eDtop
  field_simp

/-- Above a warm zone centred at x = 0, the thin-wafer deviation from the mean temperature, δT(x) = A·(1 − cosh(x/l)/cosh(w/(2·l))), satisfies δT(w/2) + A = A. That is, it vanishes at the zone boundary x = w/2. -/
theorem zone_profile_vanishes_at_zone_boundary (A l w : ℝ) (hA : 0 < A) (hl : 0 < l) (hw : 0 < w) :
    A * (1 - cosh (w / 2 / l) / cosh (w / (2 * l))) + A = A := by
  field_simp
  ring

/-- The derivative of the Arrhenius factor exp(−en/Tv) with respect to the temperature Tv, divided by the factor itself, equals en/Tv². -/
theorem arrhenius_rate_relative_temperature_sensitivity (en Tv : ℝ) (hen : 0 < en) (hTv : 0 < Tv) :
    deriv (fun Tv ↦ exp ((-en) / Tv)) Tv / exp ((-en) / Tv) = en / Tv ^ 2 := by
  have hder : HasDerivAt (fun Tv ↦ exp ((-en) / Tv)) _ Tv :=
    ((hasDerivAt_const _ (-en)).fun_div (hasDerivAt_id' _) (by positivity)).exp
  rw [hder.deriv]
  field_simp
  ring

end WaferTemperatureAboveAChuckWith
